import Mathlib

/-!
# ZORA, FORA and Dirac energies of a hydrogen-like ion

One electron moves around a fixed point nucleus of charge Zs, with potential V = −Zs/r at distance r (atomic units, speed of light cs). The weight 1/(2cs² − V) is written ws or wr. Eliminating the Dirac equation's small component gives a kinetic factor ws/(1 + lm·E·ws), with E the energy measured from the rest energy. The order parameter lm is 0 for the zeroth-order regular approximation (ZORA) and 1 for Dirac. The variable t dilates the wave function.

In the first theorem, Es stands for E, taken positive. In the last two, Es is the ZORA binding energy (minus the ZORA energy), and aa is the squared norm of the small component belonging to the normalised ZORA state. Taken as given are the level −Es/(1 + lm·aa) and the first-order regular approximation (FORA) energy −Es(1 − aa).
-/

open Real

namespace ZoraForaAndDiracEnergiesOf

/-- For positive ws, Es and lm, the kinetic factor ws/(1 + lm·Es·ws) equals the ZORA term ws, plus the first-order term −lm·Es·ws², plus the exact remainder lm²·Es²·ws³/(1 + lm·Es·ws). -/
theorem kinetic_factor_first_order_with_remainder (ws Es lm : ℝ) (hws : 0 < ws) (hEs : 0 < Es) (hlm : 0 < lm) :
    ws / (1 + lm * Es * ws) = ws - lm * Es * ws ^ 2 + lm ^ 2 * Es ^ 2 * ws ^ 3 / (1 + lm * Es * ws) := by
  field_simp
  ring

/-- For positive r, cs and Zs, the dilated ZORA kinetic weight t²cs²/(2cs² + t·Zs/r) has derivative cs²·wr + 2cs⁴·wr² with respect to t at t = 1, where wr = 1/(2cs² + Zs/r). -/
theorem dilation_derivative_of_zora_kinetic_weight (r cs Zs wr : ℝ) (hr : 0 < r) (hcs : 0 < cs) (hZs : 0 < Zs)
    (ewr : wr = 1 / (2 * cs ^ 2 + Zs / r)) :
    deriv (fun t ↦ t ^ 2 * cs ^ 2 / (2 * cs ^ 2 + t * Zs / r)) 1 = cs ^ 2 * wr + 2 * cs ^ 4 * wr ^ 2 := by
  subst ewr
  have hder : HasDerivAt (fun t ↦ t ^ 2 * cs ^ 2 / (2 * cs ^ 2 + t * Zs / r)) _ 1 :=
    (((hasDerivAt_id' _).fun_pow 2).mul_const (cs ^ 2)).fun_div ((((hasDerivAt_id' _).mul_const Zs).div_const r).const_add (2 * cs ^ 2)) (by positivity)
  rw [hder.deriv]
  field_simp
  ring

/-- For positive Es and aa, the derivative of the level −Es/(1 + lm·aa) with respect to lm at the ZORA point lm = 0 is aa·Es. -/
theorem first_order_coefficient_of_level (Es aa : ℝ) (hEs : 0 < Es) (haa : 0 < aa) (hne : 1 + 0 * aa ≠ 0) :
    deriv (fun lm ↦ (-Es) / (1 + lm * aa)) 0 = aa * Es := by
  have hder : HasDerivAt (fun lm ↦ (-Es) / (1 + lm * aa)) _ 0 :=
    (hasDerivAt_const _ (-Es)).fun_div (((hasDerivAt_id' _).mul_const aa).const_add 1) (by positivity)
  rw [hder.deriv]
  ring

/-- For positive Es and aa, the FORA energy −Es(1 − aa) minus the Dirac energy −Es/(1 + aa) equals aa² times the Dirac binding energy Es/(1 + aa). -/
theorem fora_minus_dirac_energy (Es aa : ℝ) (hEs : 0 < Es) (haa : 0 < aa) :
    (-Es) * (1 - aa) + Es / (1 + aa) = aa ^ 2 * Es / (1 + aa) := by
  field_simp
  ring

end ZoraForaAndDiracEnergiesOf
